import Mathlib

/-!
# Electron drift and diffusion in a one-dimensional bar: identities for trial profiles

Nondegenerate electrons of charge −q and constant mobility μ move in a bar of length Ls at constant temperature T. With potential ψ(x), density n(x) and thermal voltage Us = k_BT/q, the drift–diffusion current density J obeys J/(qμ) = −nψ′ + Us·n′, where primes denote d/dx.

The first two theorems concern the trial profiles ψ = a·x² + b·sin x and n = 2 + a·x + cos(b·x), with positive parameters a, b and position x > 0. These profiles are not required to form a steady state. The symbols psit, nt and flux are the values of ψ, n and J/(qμ) at x. The positive reference density p0, the electron density at the contact, defines the quasi-Fermi potential φ = ψ − Us·ln(n/p0).

The last theorem concerns the parabola x(Ls − x)/2, which, multiplied by a bound on |ψ″|, bounds the potential's departure from the straight line between its contact values.
-/

open Real

namespace ElectronDriftAndDiffusionInA

/-- For the trial profiles, the derivative of n·exp(−ψ/Us) with respect to x equals flux·exp(−ψ/Us)/Us, where flux is the local value of J/(qμ). -/
theorem integrating_factor_identity_for_trial_profiles (x a b Us nt flux psit : ℝ) (hx : 0 < x) (ha : 0 < a) (hb : 0 < b) (hUs : 0 < Us)
    (ent : nt = 2 + a * x + cos (b * x))
    (eflux : flux = (-nt) * deriv (fun x ↦ a * x ^ 2 + b * sin x) x + Us * deriv (fun x ↦ 2 + a * x + cos (b * x)) x)
    (epsit : psit = a * x ^ 2 + b * sin x) :
    deriv (fun x ↦ (2 + a * x + cos (b * x)) * exp ((-(a * x ^ 2 + b * sin x)) / Us)) x = flux * exp ((-psit) / Us) / Us := by
  subst epsit eflux ent
  have hder1 : HasDerivAt (fun x ↦ (2 + a * x + cos (b * x)) * exp ((-(a * x ^ 2 + b * sin x)) / Us)) _ x :=
    ((((hasDerivAt_id' _).const_mul a).const_add 2).fun_add ((hasDerivAt_id' _).const_mul b).cos).fun_mul (((((hasDerivAt_id' _).fun_pow 2).const_mul a).fun_add ((hasDerivAt_id' _).sin.const_mul b)).fun_neg.div_const Us).exp
  have hder2 : HasDerivAt (fun x ↦ a * x ^ 2 + b * sin x) _ x :=
    (((hasDerivAt_id' _).fun_pow 2).const_mul a).fun_add ((hasDerivAt_id' _).sin.const_mul b)
  have hder3 : HasDerivAt (fun x ↦ 2 + a * x + cos (b * x)) _ x :=
    (((hasDerivAt_id' _).const_mul a).const_add 2).fun_add ((hasDerivAt_id' _).const_mul b).cos
  rw [hder1.deriv, hder2.deriv, hder3.deriv]
  field_simp
  ring

/-- For the trial profiles, the derivative of the quasi-Fermi potential ψ − Us·ln(n/p0) with respect to x equals −flux/nt, that is, −J/(qμn). -/
theorem quasi_fermi_gradient_for_trial_profiles (x a b Us p0 nt flux : ℝ) (hx : 0 < x) (ha : 0 < a) (hb : 0 < b) (hUs : 0 < Us)
    (hp0 : 0 < p0) (hne : nt ≠ 0) (ent : nt = 2 + a * x + cos (b * x))
    (eflux : flux = (-nt) * deriv (fun x ↦ a * x ^ 2 + b * sin x) x + Us * deriv (fun x ↦ 2 + a * x + cos (b * x)) x) :
    deriv (fun x ↦ a * x ^ 2 + b * sin x - Us * log ((2 + a * x + cos (b * x)) / p0)) x = (-flux) / nt := by
  subst eflux ent
  have hder1 : HasDerivAt (fun x ↦ a * x ^ 2 + b * sin x - Us * log ((2 + a * x + cos (b * x)) / p0)) _ x :=
    ((((hasDerivAt_id' _).fun_pow 2).const_mul a).fun_add ((hasDerivAt_id' _).sin.const_mul b)).fun_sub (((((((hasDerivAt_id' _).const_mul a).const_add 2).fun_add ((hasDerivAt_id' _).const_mul b).cos).div_const p0).log (by positivity)).const_mul Us)
  have hder2 : HasDerivAt (fun x ↦ a * x ^ 2 + b * sin x) _ x :=
    (((hasDerivAt_id' _).fun_pow 2).const_mul a).fun_add ((hasDerivAt_id' _).sin.const_mul b)
  have hder3 : HasDerivAt (fun x ↦ 2 + a * x + cos (b * x)) _ x :=
    (((hasDerivAt_id' _).const_mul a).const_add 2).fun_add ((hasDerivAt_id' _).const_mul b).cos
  rw [hder1.deriv, hder2.deriv, hder3.deriv]
  field_simp
  ring

/-- At the midpoint x = Ls/2 of the bar, the parabola x(Ls − x)/2 has the value Ls²/8. -/
theorem bounding_parabola_value_at_midpoint (Ls : ℝ) (hLs : 0 < Ls) :
    Ls / 2 * (Ls - Ls / 2) / 2 = Ls ^ 2 / 8 := by
  ring

end ElectronDriftAndDiffusionInA
